import Mathlib

/-!
# Zone heating of a wafer: ring averages, area fractions and growth rate

A layer deposited on a round silicon wafer has a thickness error that grows with the square of the radius r. Concentric lamp zones correct it, each removing a uniform thickness between its edges. The quality measure is the area-weighted mean square of the remaining error.

In the first theorem, q and w are the inner and outer radius of a ring-shaped zone, and (q² + w²)/2 is the area average of r² over it. In the second, w is instead the fraction of the wafer area that a zone covers, and t is the equal share 1/N for N zones.

The third theorem concerns the growth rate, assumed proportional to exp(−p/(q·x)). Here p is the activation energy, q the Boltzmann constant and x the absolute temperature.
-/

open Real

namespace ZoneHeatingOfAWaferRing

/-- The area average of r² over a ring minus the square of the ring's mid-radius equals a quarter of the square of the ring's width. -/
theorem ring_average_sq_radius_sub_sq_mid_radius (w q : ℝ) (hw : 0 < w) (hq : 0 < q) :
    (q ^ 2 + w ^ 2) / 2 - ((q + w) / 2) ^ 2 = (w - q) ^ 2 / 4 := by
  ring

/-- The cube of a zone's area fraction, minus the tangent to the cube at the equal share, equals the squared deviation from that share times the sum of the fraction and twice the share. -/
theorem cube_area_fraction_sub_tangent_at_equal_share (w t : ℝ) (hw : 0 < w) (ht : 0 < t) :
    w ^ 3 - t ^ 3 - 3 * t ^ 2 * (w - t) = (w - t) ^ 2 * (w + 2 * t) := by
  ring

/-- The derivative of the Arrhenius factor with respect to temperature, divided by the factor itself, equals the activation energy divided by the product of the Boltzmann constant and the squared temperature. -/
theorem relative_temperature_derivative_of_arrhenius_factor (p q x : ℝ) (hp : 0 < p) (hq : 0 < q) (hx : 0 < x) :
    deriv (fun x ↦ exp ((-p) / (q * x))) x / exp ((-p) / (q * x)) = p / (q * x ^ 2) := by
  have hder : HasDerivAt (fun x ↦ exp ((-p) / (q * x))) _ x :=
    ((hasDerivAt_const _ (-p)).fun_div ((hasDerivAt_id' _).const_mul q) (by positivity)).exp
  rw [hder.deriv]
  field_simp
  ring

end ZoneHeatingOfAWaferRing
